import Mathlib

/-!
# Dilution of a turbulent leak jet: composition, momentum flux and gravity bounds

Gas leaves a round port of diameter dv at speed uv, forming a steady turbulent jet in still air of density ra. Both are ideal gases at equal temperature and pressure; sv is the gas-to-air density ratio. Profiles are uniform within the radius bv·zv, where bv is the constant spreading rate and zv the axial distance from the cone's apex. The leaked gas has mole fraction xv and mass fraction sv·xv/(1+(sv−1)·xv). Yinfs is the far-field mass fraction without gravity, and J0s the port's momentum flux. The port lies at za = dv/(2·bv), and zb is the length za·(sv−1)/(2√sv).

For a dense gas directed downward under gravity, the momentum balance places (momentum flux/J0s)^(3/2) between 1 + (3/2)(zv²−za²)/z_g² and 1 + (3/2)((zv+2·zb)²−(za+2·zb)²)/z_g², where z_g is the distance scale at which gravity becomes important.
-/

open Real

namespace DilutionOfATurbulentLeakJet

/-- The product of the mole fraction and the mass fraction, sv·xv²/(1 + (sv − 1)·xv), has the derivative sv·xv·(2 + (sv − 1)·xv)/(1 + (sv − 1)·xv)² with respect to the mole fraction xv, where the denominator is nonzero. -/
theorem deriv_mole_fraction_times_mass_fraction (sv xv : ℝ) (hsv : 0 < sv) (hxv : 0 < xv) (hne : 1 + (sv - 1) * xv ≠ 0)
    (hne1 : (1 + (sv - 1) * xv) ^ 2 ≠ 0) :
    deriv (fun xv ↦ sv * xv ^ 2 / (1 + (sv - 1) * xv)) xv = sv * xv * (2 + (sv - 1) * xv) / (1 + (sv - 1) * xv) ^ 2 := by
  have hder : HasDerivAt (fun xv ↦ sv * xv ^ 2 / (1 + (sv - 1) * xv)) _ xv :=
    (((hasDerivAt_id' _).fun_pow 2).const_mul sv).fun_div (((hasDerivAt_id' _).const_mul (sv - 1)).const_add 1) hne
  rw [hder.deriv]
  ring

/-- With Yinfs = dv·√sv/(2·bv·zv), a jet cross-section of radius bv·zv, with the density ra of air and the speed uv·Yinfs, carries exactly the momentum flux of the port, J0s = sv·ra·uv²·π·dv²/4. -/
theorem far_field_momentum_flux_eq_port_momentum_flux (sv zv ra uv bv dv J0s Yinfs : ℝ) (hsv : 0 < sv) (hzv : 0 < zv) (hra : 0 < ra)
    (huv : 0 < uv) (hbv : 0 < bv) (hdv : 0 < dv)
    (eJ0s : J0s = sv * ra * uv ^ 2 * π * dv ^ 2 / 4)
    (eYinfs : Yinfs = dv * √sv / (2 * bv * zv)) :
    ra * (uv * Yinfs) ^ 2 * π * (bv * zv) ^ 2 = J0s := by
  subst eYinfs eJ0s
  field_simp
  rw [Real.sq_sqrt (by positivity)]
  ring

/-- The upper and lower bounding expressions for (momentum flux/J0s)^(3/2) under gravity have a difference which, multiplied by z_g², equals 6·zb·(zv − za). -/
theorem scaled_difference_of_gravity_momentum_bounds (zv za zb : ℝ) (hzv : 0 < zv) (hza : 0 < za) (hzb : 0 < zb) :
    3 / 2 * ((zv + 2 * zb) ^ 2 - (za + 2 * zb) ^ 2) - 3 / 2 * (zv ^ 2 - za ^ 2) = 6 * zb * (zv - za) := by
  ring

end DilutionOfATurbulentLeakJet
